import Mathlib

/-!
# Dissociation at fixed pressure: the dilution law and the particle count

Argon and a diatomic gas X₂ (feed fraction xs) enter a well-mixed, steady discharge at fixed pressure and temperature, hence fixed total neutral density N. Electrons split molecules with frequency ν = Ks/(1+cs·xs), where cs describes the prescribed fall of electron density. Atoms recombine on walls with constant frequency; all species are pumped equally.

The dilution law omits from the pressure the extra particles made by dissociation. Its pumping frequency is ss, and Ws is ss plus the wall frequency. It gives the atom density n_X = 2N·usym, where usym = xs·Ks/Dsym and Dsym = Ks+Ws(1+cs·xs). Further, sgsym = ss(1+cs·xs)/Dsym and gsym = ss·cs·xs·Ks/Dsym².

Counting the extra particles gives n_X/(2N) = z/(1+z), where z+sgsym·z² = usym at fixed feed rate and z = usym at fixed pumping frequency ss. As independent variables, usym and sgsym are written us and sg.
-/

open Real

namespace DissociationAtFixedPressureTheDilution

/-- The logarithmic slope of the dilution law, d ln usym/d ln xs, equals (Ks + Ws)/(Ks + Ws + Ws·cs·xs). -/
theorem dilution_law_log_slope (xs Ks Ws cs Dsym usym : ℝ) (hxs : 0 < xs) (hKs : 0 < Ks) (hWs : 0 < Ws) (hcs : 0 < cs)
    (eDsym : Dsym = Ks + Ws * (1 + cs * xs)) (eusym : usym = xs * Ks / Dsym) :
    xs * deriv (fun xs ↦ xs * Ks / (Ks + Ws * (1 + cs * xs))) xs / usym = (Ks + Ws) / (Ks + Ws + Ws * cs * xs) := by
  subst eusym eDsym
  have hder : HasDerivAt (fun xs ↦ xs * Ks / (Ks + Ws * (1 + cs * xs))) _ xs :=
    ((hasDerivAt_id' _).mul_const Ks).fun_div (((((hasDerivAt_id' _).const_mul cs).const_add 1).const_mul Ws).const_add Ks) (by positivity)
  rw [hder.deriv]
  field_simp
  ring

/-- The parameter usym is the product of the feed fraction xs and the uncorrected degree of dissociation ν/(ν + Ws). -/
theorem u_eq_feed_fraction_mul_dissociation_degree (xs Ks Ws cs Dsym usym : ℝ) (hxs : 0 < xs) (hKs : 0 < Ks) (hWs : 0 < Ws) (hcs : 0 < cs)
    (eDsym : Dsym = Ks + Ws * (1 + cs * xs)) (eusym : usym = xs * Ks / Dsym) :
    xs * (Ks / (1 + cs * xs)) / (Ks / (1 + cs * xs) + Ws) = usym := by
  subst eusym eDsym
  field_simp

/-- The parameter sgsym equals ss/(ν + Ws), the share of pumping in the sum of the dissociation, wall and pumping frequencies. -/
theorem sigma_eq_pumping_share (xs Ks Ws cs ss Dsym sgsym : ℝ) (hxs : 0 < xs) (hKs : 0 < Ks) (hWs : 0 < Ws)
    (hcs : 0 < cs) (hss : 0 < ss) (eDsym : Dsym = Ks + Ws * (1 + cs * xs))
    (esgsym : sgsym = ss * (1 + cs * xs) / Dsym) :
    ss / (Ks / (1 + cs * xs) + Ws) = sgsym := by
  subst esgsym eDsym
  field_simp

/-- At fixed feed rate, the corrected atom density is n_X/(2N) = z/(1 + z) with z = 2·us/(1 + √(1 + 4·sg·us)). Its derivative with respect to us, at fixed sg, equals 1 at us = 0. -/
theorem corrected_density_deriv_at_zero_eq_one (sg : ℝ) (hsg : 0 < sg) (hne : 1 + 2 * 0 / (1 + √(1 + 4 * sg * 0)) ≠ 0)
    (hne1 : 1 + √(1 + 4 * sg * 0) ≠ 0) :
    deriv (fun us ↦ 2 * us / (1 + √(1 + 4 * sg * us)) / (1 + 2 * us / (1 + √(1 + 4 * sg * us)))) 0 = 1 := by
  have hder : HasDerivAt (fun us ↦ 2 * us / (1 + √(1 + 4 * sg * us)) / (1 + 2 * us / (1 + √(1 + 4 * sg * us)))) _ 0 :=
    (((hasDerivAt_id' _).const_mul 2).fun_div (((((hasDerivAt_id' _).const_mul (4 * sg)).const_add 1).sqrt (by positivity)).const_add 1) (by positivity)).fun_div ((((hasDerivAt_id' _).const_mul 2).fun_div (((((hasDerivAt_id' _).const_mul (4 * sg)).const_add 1).sqrt (by positivity)).const_add 1) (by positivity)).const_add 1) (by positivity)
  rw [hder.deriv]
  norm_num

/-- The derivative of the pumping share with respect to ln xs, that is xs·d(sgsym)/d(xs), equals gsym. -/
theorem pumping_share_deriv_wrt_log_feed_fraction (xs Ks Ws cs ss Dsym gsym : ℝ) (hxs : 0 < xs) (hKs : 0 < Ks) (hWs : 0 < Ws)
    (hcs : 0 < cs) (hss : 0 < ss) (eDsym : Dsym = Ks + Ws * (1 + cs * xs))
    (egsym : gsym = ss * cs * xs * Ks / Dsym ^ 2) :
    xs * deriv (fun xs ↦ ss * (1 + cs * xs) / (Ks + Ws * (1 + cs * xs))) xs = gsym := by
  subst egsym eDsym
  have hder : HasDerivAt (fun xs ↦ ss * (1 + cs * xs) / (Ks + Ws * (1 + cs * xs))) _ xs :=
    ((((hasDerivAt_id' _).const_mul cs).const_add 1).const_mul ss).fun_div (((((hasDerivAt_id' _).const_mul cs).const_add 1).const_mul Ws).const_add Ks) (by positivity)
  rw [hder.deriv]
  ring

/-- The quantity gsym is the product of the pumping share sgsym, the factor cs·xs/(1 + cs·xs) and the factor Ks/Dsym. -/
theorem g_in_terms_of_pumping_share (xs Ks Ws cs ss Dsym gsym sgsym : ℝ) (hxs : 0 < xs) (hKs : 0 < Ks) (hWs : 0 < Ws)
    (hcs : 0 < cs) (hss : 0 < ss) (eDsym : Dsym = Ks + Ws * (1 + cs * xs))
    (egsym : gsym = ss * cs * xs * Ks / Dsym ^ 2)
    (esgsym : sgsym = ss * (1 + cs * xs) / Dsym) :
    gsym = sgsym * (cs * xs / (1 + cs * xs)) * Ks / Dsym := by
  subst esgsym egsym eDsym
  field_simp

/-- At fixed pumping frequency, the atom density n_X/(2N) = usym/(1 + usym) equals xs·Ks/(Ks + Ws + (Ws·cs + Ks)·xs). -/
theorem fixed_pumping_density_closed_form (xs Ks Ws cs Dsym usym : ℝ) (hxs : 0 < xs) (hKs : 0 < Ks) (hWs : 0 < Ws) (hcs : 0 < cs)
    (eDsym : Dsym = Ks + Ws * (1 + cs * xs)) (eusym : usym = xs * Ks / Dsym) :
    usym / (1 + usym) = xs * Ks / (Ks + Ws + (Ws * cs + Ks) * xs) := by
  subst eusym eDsym
  field_simp
  ring

/-- At fixed pumping frequency, the atom density n_X/(2N) = usym/(1 + usym) has the form of the dilution law with cs replaced by cs + Ks/Ws. -/
theorem fixed_pumping_density_eq_dilution_law_with_shifted_c (xs Ks Ws cs Dsym usym : ℝ) (hxs : 0 < xs) (hKs : 0 < Ks) (hWs : 0 < Ws) (hcs : 0 < cs)
    (eDsym : Dsym = Ks + Ws * (1 + cs * xs)) (eusym : usym = xs * Ks / Dsym) :
    usym / (1 + usym) = xs * Ks / (Ks + Ws * (1 + (cs + Ks / Ws) * xs)) := by
  subst eusym eDsym
  field_simp
  ring

/-- At fixed pumping frequency, the logarithmic slope of the atom density with respect to xs is the slope of the dilution law, (Ks + Ws)/Dsym, divided by 1 + usym. -/
theorem fixed_pumping_log_slope (xs Ks Ws cs Dsym usym : ℝ) (hxs : 0 < xs) (hKs : 0 < Ks) (hWs : 0 < Ws) (hcs : 0 < cs)
    (eDsym : Dsym = Ks + Ws * (1 + cs * xs)) (eusym : usym = xs * Ks / Dsym) :
    xs * deriv (fun xs ↦ xs * Ks / (Ks + Ws * (1 + cs * xs)) / (1 + xs * Ks / (Ks + Ws * (1 + cs * xs)))) xs / (usym / (1 + usym)) = (Ks + Ws) / Dsym / (1 + usym) := by
  subst eusym eDsym
  have hder : HasDerivAt (fun xs ↦ xs * Ks / (Ks + Ws * (1 + cs * xs)) / (1 + xs * Ks / (Ks + Ws * (1 + cs * xs)))) _ xs :=
    (((hasDerivAt_id' _).mul_const Ks).fun_div (((((hasDerivAt_id' _).const_mul cs).const_add 1).const_mul Ws).const_add Ks) (by positivity)).fun_div ((((hasDerivAt_id' _).mul_const Ks).fun_div (((((hasDerivAt_id' _).const_mul cs).const_add 1).const_mul Ws).const_add Ks) (by positivity)).const_add 1) (by positivity)
  rw [hder.deriv]
  field_simp
  ring

end DissociationAtFixedPressureTheDilution
